import Mathlib

/-!
# Potential of a depleted n layer between two p+ planes

A fully depleted n layer of uniform permittivity ε lies between equipotential p+ planes at x = 0 and x = d, where x is depth and d is the layer thickness. The problem is one-dimensional and static.

First, a single sheet of areal charge σ lies at depth s between grounded planes. Its potential is linear on each side, and vs is the potential at the sheet divided by σ/ε. Gauss's law requires the field to jump by σ/ε across the sheet.

Second, the layer has uniform ionised donor density N, and q is the elementary charge. The plane at 0 is grounded and the plane at d is held at potential U, with w = εU/(qN). The potential divided by qN/ε is then taken as x(d − x)/2 + wx/d, and xw denotes the depth d/2 + w/d.
-/

open Real

namespace PotentialOfADepletedNLayer

/-- For a charged sheet between grounded planes with vs = s(d − s)/d, the field jump vs/(d − s) + vs/s across the sheet equals 1 in units of σ/ε. -/
theorem sheet_potential_satisfies_gauss_jump (s d vs : ℝ) (hs : 0 < s) (hd : 0 < d) (hne : d - s ≠ 0) (evs : vs = s * (d - s) / d) :
    vs / (d - s) + vs / s = 1 := by
  subst evs
  field_simp
  ring

/-- For a uniformly doped layer with the plane at d held at a positive potential (w > 0), the scaled potential x(d − x)/2 + wx/d has zero derivative with respect to x at xw = d/2 + w/d. -/
theorem uniform_layer_with_biased_plane_potential_stationary (d w xw : ℝ) (hd : 0 < d) (hw : 0 < w) (exw : xw = d / 2 + w / d) :
    deriv (fun x ↦ x * (d - x) / 2 + w * x / d) xw = 0 := by
  subst exw
  have hder : HasDerivAt (fun x ↦ x * (d - x) / 2 + w * x / d) _ (d / 2 + w / d) :=
    (((hasDerivAt_id' _).fun_mul ((hasDerivAt_id' _).const_sub d)).div_const 2).fun_add (((hasDerivAt_id' _).const_mul w).div_const d)
  rw [hder.deriv]
  ring

end PotentialOfADepletedNLayer
